import Mathlib

/-!
# Steps toward the Krieger–Dougherty viscosity of a suspension

Rigid no-slip spheres are added gradually to an incompressible Newtonian liquid in creeping flow. Assume that the existing suspension acts as a homogeneous solvent and that each addition is measured against the free volume fraction 1 − f/M. Einstein's dilute law then leads to the Krieger–Dougherty relative viscosity ηᵣ = (1 − f/M)^(−Bs·M) for f < M.

Here f is the filler volume fraction, M the packing limit, Bs the Einstein coefficient (5/2 for spheres), and w the ratio f/M. Vol is the suspension volume and dVol an added filler volume; volumes add on mixing. f1 and f2 are the rises in filler fraction from two successive batches.

For a single sphere, rr is its radius and x, y, z are coordinates measured from its centre. The imposed strain-rate tensor is diag(1, 2, −3), with quadratic form x² + 2y² − 3z².
-/

open Real

namespace StepsTowardTheKriegerDoughertyViscosity

/-- For a sphere in the pure strain diag(1, 2, −3), the x-component of the Stokes velocity vanishes at surface points with positive coordinates. The equation is written with x added to both sides. -/
theorem strain_flow_x_velocity_vanishes_on_sphere (x y z rr : ℝ) (hx : 0 < x) (hy : 0 < y) (hz : 0 < z)
    (err : rr = √(x ^ 2 + y ^ 2 + z ^ 2)) :
    (1 - rr ^ 5 / (√(x ^ 2 + y ^ 2 + z ^ 2)) ^ 5) * x - 5 / 2 * (rr ^ 3 / (√(x ^ 2 + y ^ 2 + z ^ 2)) ^ 5 - rr ^ 5 / (√(x ^ 2 + y ^ 2 + z ^ 2)) ^ 7) * (x ^ 2 + 2 * y ^ 2 - 3 * z ^ 2) * x + x = x := by
  subst err
  field_simp
  ring

/-- Adding a filler volume dVol to a volume Vol of suspension at filler fraction f raises that fraction by (1 − f)·dVol/(Vol + dVol). -/
theorem filler_fraction_rise_on_addition (f Vol dVol : ℝ) (hf : 0 < f) (hVol : 0 < Vol) (hdVol : 0 < dVol) :
    (f * Vol + dVol) / (Vol + dVol) - f = (1 - f) * dVol / (Vol + dVol) := by
  field_simp
  ring

/-- At fixed filler fraction f, the derivative of the logarithmic relative viscosity −Bs·M·ln(1 − f/M) with respect to the packing limit M is −Bs·[ln(1 − f/M) + (f/M)/(1 − f/M)]. -/
theorem log_viscosity_derivative_wrt_packing_limit (f M Bs : ℝ) (hf : 0 < f) (hM : 0 < M) (hBs : 0 < Bs) (hne : 1 - f / M ≠ 0) :
    deriv (fun M ↦ (-Bs) * M * log (1 - f / M)) M = (-Bs) * (log (1 - f / M) + f / M / (1 - f / M)) := by
  have hder : HasDerivAt (fun M ↦ (-Bs) * M * log (1 - f / M)) _ M :=
    ((hasDerivAt_id' _).const_mul (-Bs)).fun_mul ((((hasDerivAt_const _ f).fun_div (hasDerivAt_id' _) (by positivity)).const_sub 1).log hne)
  rw [hder.deriv]
  field_simp
  ring

/-- The factor ln(1 − w) + w/(1 − w), which appears in the derivative of ln ηᵣ with respect to the packing limit, has the derivative w/(1 − w)² with respect to w. -/
theorem packing_sensitivity_factor_derivative (w : ℝ) (hw : 0 < w) (hne : 1 - w ≠ 0) (hne1 : (1 - w) ^ 2 ≠ 0) :
    deriv (fun w ↦ log (1 - w) + w / (1 - w)) w = w / (1 - w) ^ 2 := by
  have hder : HasDerivAt (fun w ↦ log (1 - w) + w / (1 - w)) _ w :=
    (((hasDerivAt_id' _).const_sub 1).log hne).fun_add ((hasDerivAt_id' _).fun_div ((hasDerivAt_id' _).const_sub 1) hne)
  rw [hder.deriv]
  field_simp
  ring

/-- The free volume fraction at the total loading f1 + f2 equals the free fraction at f1 times the free fraction at the effective loading f2/(1 − f1/M). -/
theorem free_fraction_factorizes_over_two_batches (f1 f2 M : ℝ) (hf1 : 0 < f1) (hf2 : 0 < f2) (hM : 0 < M) (hne : M * (1 - f1 / M) ≠ 0) :
    1 - (f1 + f2) / M = (1 - f1 / M) * (1 - f2 / (M * (1 - f1 / M))) := by
  grind

end StepsTowardTheKriegerDoughertyViscosity
